import Mathlib

/-!
# Kirkwood's dipole model of solvent effects on reaction rates

In Kirkwood's model, each reacting species is a nonpolarisable point dipole centred in a spherical cavity within a linear dielectric solvent. At equilibrium polarisation, the solvent shifts the activation free energy by −cc·f, where f = (ε−1)/(2ε+1) and cc is μ²/(4πε₀r³) of the activated complex minus its sum over the reactants.

Here ac is the cavity radius r, mud the dipole moment μ, epv the vacuum permittivity ε₀, er and er2 relative permittivities ε, fk is f at er, rr the distance from the centre, uu = cos θ with θ measured from the dipole axis, and sig the wall's bound charge density. ma, mb are magnitudes of two dipoles at angle ch; va, vb their cubed cavity radii. xx is the temperature T, epx = 1+bb/xx a model permittivity with constant bb>0, and fx is f at epx; cc is taken positive and temperature-independent.
-/

open Real

namespace KirkwoodSDipoleModelOfSolvent

/-- At the cavity wall, the bare dipole potential plus the potential of the uniform reaction field R = 2fμ/(4πε₀r³) equals the outer potential, which is 3/(2ε+1) times the bare dipole potential. -/
theorem potential_continuous_at_cavity_wall (ac mud epv er uu : ℝ) (hac : 0 < ac) (hmud : 0 < mud) (hepv : 0 < epv) (her : 0 < er) :
    mud * uu / (4 * π * epv * ac ^ 2) - 2 * ((er - 1) / (2 * er + 1)) * mud / (4 * π * epv * ac ^ 3) * ac * uu = 3 * (mud * uu / (4 * π * epv * ac ^ 2)) / (2 * er + 1) := by
  field_simp
  ring

/-- The bound charge density on the wall, ε₀(ε−1) times the radial derivative of the outer potential there, equals −3fμ cos θ/(2πr³). -/
theorem bound_charge_density_on_cavity_wall (ac mud epv er uu fk sig : ℝ) (hac : 0 < ac) (hmud : 0 < mud) (hepv : 0 < epv)
    (her : 0 < er) (efk : fk = (er - 1) / (2 * er + 1))
    (esig : sig = (-3) * fk * mud * uu / (2 * π * ac ^ 3)) :
    epv * (er - 1) * deriv (fun rr ↦ 3 * (mud * uu / (4 * π * epv * rr ^ 2)) / (2 * er + 1)) ac = sig := by
  subst esig efk
  have hder : HasDerivAt (fun rr ↦ 3 * (mud * uu / (4 * π * epv * rr ^ 2)) / (2 * er + 1)) _ ac :=
    (((hasDerivAt_const _ (mud * uu)).fun_div (((hasDerivAt_id' _).fun_pow 2).const_mul (4 * π * epv)) (by positivity)).const_mul 3).div_const (2 * er + 1)
  rw [hder.deriv]
  field_simp
  ring

/-- When two reactants with dipole vectors μ_A, μ_B (magnitudes ma, mb) associate so that their dipole vectors add and their cubed radii add, μ²/r³ of the complex minus its sum over the reactants equals −|vb·μ_A − va·μ_B|²/(va·vb·(va+vb)). -/
theorem dipole_bracket_for_additive_moments_and_volumes (va vb ma mb ch : ℝ) (hva : 0 < va) (hvb : 0 < vb) (hma : 0 < ma) (hmb : 0 < mb) :
    (ma ^ 2 + mb ^ 2 + 2 * ma * mb * cos ch) / (va + vb) - ma ^ 2 / va - mb ^ 2 / vb = (-(vb ^ 2 * ma ^ 2 + va ^ 2 * mb ^ 2 - 2 * va * vb * ma * mb * cos ch)) / (va * vb * (va + vb)) := by
  field_simp
  ring

/-- In an unchanged cavity, with the polarisation held in the pattern of the reactant dipole μ_A (magnitude ma), the electrostatic free energy of the complex with dipole μ_‡ (magnitude mb) differs from its equilibrium value by f·|μ_‡ − μ_A|²/(4πε₀r³). -/
theorem excess_free_energy_of_frozen_polarisation (ac epv er ma mb ch fk : ℝ) (hac : 0 < ac) (hepv : 0 < epv) (her : 0 < er) (hma : 0 < ma)
    (hmb : 0 < mb) (efk : fk = (er - 1) / (2 * er + 1)) :
    ((-mb) * cos ch + ma / 2) * (2 * ((er - 1) / (2 * er + 1)) * ma / (4 * π * epv * ac ^ 3)) - (-((er - 1) / (2 * er + 1))) * mb ^ 2 / (4 * π * epv * ac ^ 3) = fk * (ma ^ 2 + mb ^ 2 - 2 * ma * mb * cos ch) / (4 * π * epv * ac ^ 3) := by
  subst efk
  ring

/-- The solvent factor f = (ε−1)/(2ε+1) equals 1/2 − 3/(2(2ε+1)). -/
theorem solvent_factor_eq_half_minus_remainder (er fk : ℝ) (her : 0 < er) (efk : fk = (er - 1) / (2 * er + 1)) :
    fk = 1 / 2 - 3 / (2 * (2 * er + 1)) := by
  subst efk
  field_simp
  ring

/-- For two solvents with permittivities ε₁ = er and ε₂ = er2, the difference f(ε₂) − f(ε₁) equals 3(ε₂−ε₁)/((2ε₁+1)(2ε₂+1)). -/
theorem solvent_factor_difference_between_two_solvents (er er2 fk : ℝ) (her : 0 < er) (her2 : 0 < er2) (efk : fk = (er - 1) / (2 * er + 1)) :
    (er2 - 1) / (2 * er2 + 1) - fk = 3 * (er2 - er) / ((2 * er + 1) * (2 * er2 + 1)) := by
  subst efk
  field_simp
  ring

/-- For the model permittivity ε = 1 + bb/T, the solvent's shift of the activation entropy, the temperature derivative of cc·f, equals cc·3/(2ε+1)²·dε/dT. -/
theorem activation_entropy_shift_for_model_permittivity (xx bb cc epx : ℝ) (hxx : 0 < xx) (hbb : 0 < bb) (hcc : 0 < cc)
    (eepx : epx = 1 + bb / xx) :
    deriv (fun xx ↦ cc * ((1 + bb / xx - 1) / (2 * (1 + bb / xx) + 1))) xx = cc * 3 / (2 * epx + 1) ^ 2 * deriv (fun xx ↦ 1 + bb / xx) xx := by
  subst eepx
  have hder1 : HasDerivAt (fun xx ↦ cc * ((1 + bb / xx - 1) / (2 * (1 + bb / xx) + 1))) _ xx :=
    (((((hasDerivAt_const _ bb).fun_div (hasDerivAt_id' _) (by positivity)).const_add 1).sub_const 1).fun_div (((((hasDerivAt_const _ bb).fun_div (hasDerivAt_id' _) (by positivity)).const_add 1).const_mul 2).add_const 1) (by positivity)).const_mul cc
  have hder2 : HasDerivAt (fun xx ↦ 1 + bb / xx) _ xx :=
    ((hasDerivAt_const _ bb).fun_div (hasDerivAt_id' _) (by positivity)).const_add 1
  rw [hder1.deriv, hder2.deriv]
  ring

/-- For the model permittivity ε = 1 + bb/T, the solvent's shift of the Arrhenius activation energy, T²·d(cc·f/T)/dT, equals −cc·(f − T·3/(2ε+1)²·dε/dT), the expression for the shift of the activation enthalpy. -/
theorem arrhenius_energy_shift_for_model_permittivity (xx bb cc epx fx : ℝ) (hxx : 0 < xx) (hbb : 0 < bb) (hcc : 0 < cc)
    (eepx : epx = 1 + bb / xx) (efx : fx = (epx - 1) / (2 * epx + 1)) :
    xx ^ 2 * deriv (fun xx ↦ cc * ((1 + bb / xx - 1) / (2 * (1 + bb / xx) + 1)) / xx) xx = (-cc) * (fx - xx * 3 / (2 * epx + 1) ^ 2 * deriv (fun xx ↦ 1 + bb / xx) xx) := by
  subst efx eepx
  have hder1 : HasDerivAt (fun xx ↦ cc * ((1 + bb / xx - 1) / (2 * (1 + bb / xx) + 1)) / xx) _ xx :=
    ((((((hasDerivAt_const _ bb).fun_div (hasDerivAt_id' _) (by positivity)).const_add 1).sub_const 1).fun_div (((((hasDerivAt_const _ bb).fun_div (hasDerivAt_id' _) (by positivity)).const_add 1).const_mul 2).add_const 1) (by positivity)).const_mul cc).fun_div (hasDerivAt_id' _) (by positivity)
  have hder2 : HasDerivAt (fun xx ↦ 1 + bb / xx) _ xx :=
    ((hasDerivAt_const _ bb).fun_div (hasDerivAt_id' _) (by positivity)).const_add 1
  rw [hder1.deriv, hder2.deriv]
  field_simp
  ring

end KirkwoodSDipoleModelOfSolvent
